import Mathlib

/-!
# Reactant uptake and coverage profile in a wide slot

A reactant diffuses from the mouth into a long, wide slot of height Hh. Its molecules, of mean speed vb, collide only with the walls, so the diffusivity is 2·Hh·vb/3. Each wall holds Ks molecules per unit area at saturation. The coverage θ is the filled fraction of these sites and starts at zero. Uptake is irreversible, with sticking probability b·(1 − θ), where b is the bare-surface value. The slot holds no reactant gas before the dose or after the purge.

The rate coefficient is a = b·vb/(4·Ks), and u is a times the time integral of the local gas density over the whole cycle, so that the final coverage is 1 − e^(−u). In the example of a decaying gas density, t is the time since the surface was bare, n0 the density at t = 0 and tau the decay time.
-/

open Real

namespace ReactantUptakeAndCoverageProfileIn

/-- In the time-integrated balance, Hh² times the second derivative of u with respect to depth equals a coefficient times the final coverage. This coefficient is 3b/4, without the saturation density Ks or the mean speed vb. -/
theorem exposure_equation_coefficient (Hh b vb Ks : ℝ) (hHh : 0 < Hh) (hb : 0 < b) (hvb : 0 < vb) (hKs : 0 < Ks) :
    Hh ^ 2 * 2 * Ks / (2 * Hh * vb / 3 * Hh * 4 * Ks / (b * vb)) = 3 * b / 4 := by
  field_simp

/-- For the gas density n0·e^(−t/tau), the coverage 1 − exp(−a·n0·tau·(1 − e^(−t/tau))) grows at a rate equal to a times the density times the free fraction of sites. -/
theorem coverage_rate_for_exponentially_decaying_density (t tau a n0 : ℝ) (ht : 0 < t) (htau : 0 < tau) (ha : 0 < a) (hn0 : 0 < n0) :
    deriv (fun t ↦ 1 - exp ((-a) * n0 * tau * (1 - exp ((-t) / tau)))) t = a * n0 * exp ((-t) / tau) * exp ((-a) * n0 * tau * (1 - exp ((-t) / tau))) := by
  have hder : HasDerivAt (fun t ↦ 1 - exp ((-a) * n0 * tau * (1 - exp ((-t) / tau)))) _ t :=
    ((((hasDerivAt_id' _).fun_neg.div_const tau).exp.const_sub 1).const_mul ((-a) * n0 * tau)).exp.const_sub 1
  rw [hder.deriv]
  field_simp

/-- The squared slope of the final coverage profile is proportional to e^(−2u)·(u − 1 + e^(−u)). The derivative of this factor with respect to u is e^(−2u)·(3 − 2u − 3e^(−u)). -/
theorem deriv_squared_slope_factor (u : ℝ) (hu : 0 < u) :
    deriv (fun u ↦ exp ((-2) * u) * (u - 1 + exp (-u))) u = exp ((-2) * u) * (3 - 2 * u - 3 * exp (-u)) := by
  have hder : HasDerivAt (fun u ↦ exp ((-2) * u) * (u - 1 + exp (-u))) _ u :=
    ((hasDerivAt_id' _).const_mul (-2)).exp.fun_mul (((hasDerivAt_id' _).sub_const 1).fun_add (hasDerivAt_id' _).fun_neg.exp)
  rw [hder.deriv]
  ring

end ReactantUptakeAndCoverageProfileIn
